import Mathlib

/-!
# Elastic half-space under a sinusoidal pressure

An isotropic, linearly elastic half-space in plane strain carries a pressure p cos kx on its face, where k is 2π divided by the period. The face is either frictionless or covered by a flexible film that is inextensible along x, transmits the pressure unchanged and holds the tangential displacement at zero.

The symbol t is the depth below the face multiplied by k. For the frictionless face, (1 + t) exp(−t) is the amplitude of the normal stress perpendicular to the face, divided by p. The symbol nu is Poisson's ratio. The amplitude of the normal surface displacement with the film, divided by that of the frictionless face, is (3 − 4 nu)/(4 (1 − nu)²). The amplitude of the shear traction exerted by the film, divided by p, is (1 − 2 nu)/(2 (1 − nu)).
-/

open Real

namespace ElasticHalfSpaceUnderASinusoidal

/-- For the frictionless face, the normal stress amplitude divided by p, (1 + t) exp(−t), has the derivative −t exp(−t) with respect to the scaled depth t, at every t > 0. -/
theorem deriv_normal_stress_amplitude_wrt_scaled_depth (t : ℝ) (ht : 0 < t) :
    deriv (fun t ↦ (1 + t) * exp (-t)) t = (-t) * exp (-t) := by
  have hder : HasDerivAt (fun t ↦ (1 + t) * exp (-t)) _ t :=
    ((hasDerivAt_id' _).const_add 1).fun_mul (hasDerivAt_id' _).fun_neg.exp
  rw [hder.deriv]
  ring

/-- The ratio of the surface displacement amplitude with the film to that without it equals one minus the square of the film's shear traction amplitude divided by p. -/
theorem film_displacement_ratio_eq_one_sub_shear_ratio_sq (nu : ℝ) (hnu : 0 < nu) (hne : 4 * (1 - nu) ^ 2 ≠ 0) (hne1 : 2 * (1 - nu) ≠ 0) :
    (3 - 4 * nu) / (4 * (1 - nu) ^ 2) = 1 - ((1 - 2 * nu) / (2 * (1 - nu))) ^ 2 := by
  grind

end ElasticHalfSpaceUnderASinusoidal
